import Mathlib

/-!
# Gapped Dirac electrons in two dimensions: slope of the level-pair function and the Pauli and Landau terms at the band edge

Electrons in a two-dimensional Dirac model with a gap are taken without interactions or disorder. Their Landau levels come in pairs at energies +√u and −√u, measured from midgap, so u is the squared level energy. With thermal energy t (Boltzmann constant times temperature) and chemical potential m, also measured from midgap, an occupied-or-empty pair adds −(m + G) to the grand potential, where G = t·log(2·cosh(√u/t) + 2·cosh(m/t)).

For carriers near the band edge, q is the elementary charge, v0 the Dirac velocity, D half the gap and hb the reduced Planck constant. The premises are an effective mass D/v0², a magnetic moment of size q·hb·v0²/(2·D) and a density of states D/(2π·hb²·v0²) per flavour, meaning half of a valley pair. The Pauli term is the squared moment times this density; the Landau term is −1/3 of the Pauli term.
-/

open Real

namespace GappedDiracElectronsInTwoDimensions

/-- The derivative of G with respect to the squared level energy u is sinh(√u/t) / (2·√u·(cosh(√u/t) + cosh(m/t))). -/
theorem deriv_level_pair_function_wrt_squared_energy (u t m : ℝ) (hu : 0 < u) (ht : 0 < t) (hm : 0 < m) :
    deriv (fun u ↦ t * log (2 * cosh (√u / t) + 2 * cosh (m / t))) u = sinh (√u / t) / (2 * √u * (cosh (√u / t) + cosh (m / t))) := by
  have hder : HasDerivAt (fun u ↦ t * log (2 * cosh (√u / t) + 2 * cosh (m / t))) _ u :=
    ((((((hasDerivAt_id' _).sqrt (by positivity)).div_const t).cosh.const_mul 2).add_const (2 * cosh (m / t))).log (by positivity)).const_mul t
  rw [hder.deriv]
  field_simp

/-- The Pauli and Landau terms of the carriers near the band edge, together two thirds of the Pauli term, equal q²·v0²/(12π·D) per flavour. -/
theorem pauli_plus_landau_term_at_band_edge (q v0 D hb : ℝ) (hq : 0 < q) (hv0 : 0 < v0) (hD : 0 < D) (hhb : 0 < hb) :
    2 / 3 * (q * hb * v0 ^ 2 / (2 * D)) ^ 2 * D / (2 * π * hb ^ 2 * v0 ^ 2) = q ^ 2 * v0 ^ 2 / (12 * π * D) := by
  field_simp
  ring

end GappedDiracElectronsInTwoDimensions
